import Mathlib

/-!
# Hot-atom abstraction on a surface: probability and reaction order in coverage

A hot atom moves from site to site on a surface whose fraction of occupied sites (coverage) is th. Each visited site is occupied with probability th, independently of earlier visits, and th stays constant during a trajectory. The atom reacts with probability pr at an occupied site, abstracting the adsorbed atom, and sticks with probability ps at an empty site; otherwise it moves on. Both probabilities are positive and the same at every visit. One visit ends the trajectory with probability Dg = pr·th + ps·(1 − th), and the eventual abstraction probability is Pg = pr·th/Dg. The theorems take these expressions as given and assume nonzero denominators. Derivatives are with respect to th at fixed pr and ps. The local order of abstraction is n = d ln Pg/d ln th = (th/Pg)·dPg/dth.
-/

open Real

namespace HotAtomAbstractionOnASurface

/-- The local order of abstraction in coverage, (th/Pg)·dPg/dth, equals ps/Dg. -/
theorem local_order_eq_sticking_over_termination_probability (pr ps th Dg Pg : ℝ) (hpr : 0 < pr) (hps : 0 < ps) (hth : 0 < th) (hne : Dg ≠ 0)
    (hne1 : Pg ≠ 0) (hne2 : pr * th + ps * (1 - th) ≠ 0) (eDg : Dg = pr * th + ps * (1 - th))
    (ePg : Pg = pr * th / Dg) :
    th * deriv (fun th ↦ pr * th / (pr * th + ps * (1 - th))) th / Pg = ps / Dg := by
  subst ePg eDg
  have hder : HasDerivAt (fun th ↦ pr * th / (pr * th + ps * (1 - th))) _ th :=
    ((hasDerivAt_id' _).const_mul pr).fun_div (((hasDerivAt_id' _).const_mul pr).fun_add (((hasDerivAt_id' _).const_sub 1).const_mul ps)) hne2
  rw [hder.deriv]
  field_simp
  ring

/-- The derivative of the local order ps/Dg with respect to the coverage th is −ps·(pr − ps)/Dg². -/
theorem slope_of_local_order_in_coverage (pr ps th Dg : ℝ) (hpr : 0 < pr) (hps : 0 < ps) (hth : 0 < th)
    (hne : pr * th + ps * (1 - th) ≠ 0) (hne1 : Dg ^ 2 ≠ 0)
    (eDg : Dg = pr * th + ps * (1 - th)) :
    deriv (fun th ↦ ps / (pr * th + ps * (1 - th))) th = (-ps) * (pr - ps) / Dg ^ 2 := by
  subst eDg
  have hder : HasDerivAt (fun th ↦ ps / (pr * th + ps * (1 - th))) _ th :=
    (hasDerivAt_const _ ps).fun_div (((hasDerivAt_id' _).const_mul pr).fun_add (((hasDerivAt_id' _).const_sub 1).const_mul ps)) hne
  rw [hder.deriv]
  ring

/-- At a positive coverage th ≠ 1, the quotient (1 − Pg)/(1 − th) equals the local order ps/Dg. -/
theorem local_order_from_abstraction_probability (pr ps th Dg Pg : ℝ) (hpr : 0 < pr) (hps : 0 < ps) (hth : 0 < th) (hne : Dg ≠ 0)
    (hne1 : 1 - th ≠ 0) (eDg : Dg = pr * th + ps * (1 - th)) (ePg : Pg = pr * th / Dg) :
    (1 - Pg) / (1 - th) = ps / Dg := by
  subst ePg eDg
  field_simp
  ring

/-- The abstraction probability at one positive coverage th ≠ 1 gives the ratio of the sticking and reaction probabilities: ps/pr = th·(1 − Pg)/(Pg·(1 − th)). -/
theorem sticking_to_reaction_ratio_from_abstraction_probability (pr ps th Dg Pg : ℝ) (hpr : 0 < pr) (hps : 0 < ps) (hth : 0 < th) (hne : Dg ≠ 0)
    (hne1 : Pg * (1 - th) ≠ 0) (eDg : Dg = pr * th + ps * (1 - th)) (ePg : Pg = pr * th / Dg) :
    th * (1 - Pg) / (Pg * (1 - th)) = ps / pr := by
  subst ePg eDg
  grind

/-- The local order n = ps/Dg at a positive coverage th gives the ratio of the sticking and reaction probabilities: ps/pr = n·th/(1 − n·(1 − th)). -/
theorem sticking_to_reaction_ratio_from_local_order (pr ps th Dg : ℝ) (hpr : 0 < pr) (hps : 0 < ps) (hth : 0 < th)
    (hne : 1 - ps / Dg * (1 - th) ≠ 0) (hne1 : Dg ≠ 0) (eDg : Dg = pr * th + ps * (1 - th)) :
    ps / Dg * th / (1 - ps / Dg * (1 - th)) = ps / pr := by
  subst eDg
  field_simp
  ring

/-- At the steady coverage θ* = ps/(pr + ps), the reaction probability pr divided by the probability that a visit ends the trajectory equals (pr + ps)/(2·ps), that is, 1/(2θ*). -/
theorem reaction_over_termination_probability_at_steady_coverage (pr ps : ℝ) (hpr : 0 < pr) (hps : 0 < ps)
    (hne : pr * (ps / (pr + ps)) + ps * (1 - ps / (pr + ps)) ≠ 0) :
    pr / (pr * (ps / (pr + ps)) + ps * (1 - ps / (pr + ps))) = (pr + ps) / (2 * ps) := by
  grind

end HotAtomAbstractionOnASurface
